import Mathlib

/-!
# Shear stress around a buried rectangular stripe

A long stripe of rectangular cross-section is buried in an unbounded matrix. Stripe and matrix are one linear elastic, isotropic medium with Young's modulus Es, Poisson's ratio nu and Lamé constants lamS and muS, where muS is the shear modulus. The stripe has a misfit strain, equal in all three directions, and the deformation is plane strain. The displacement is the gradient of a potential whose Laplacian inside the stripe is the misfit strain times (3 lamS + 2 muS)/(lamS + 2 muS).

In the cross-section, x and y are the coordinates of a point measured from the centre of the stripe, a is half the stripe's width (along x) and b is half its height (along y). The shear stress depends on position through the distances from this point to the four corners (±a, ±b).
-/

open Real

namespace ShearStressAroundABuriedRectangular

/-- The factor (3 lamS + 2 muS)/(lamS + 2 muS), which multiplies the misfit strain in the equation for the potential, equals (1 + nu)/(1 - nu). -/
theorem misfit_factor_eq_poisson_ratio_form (Es nu lamS muS : ℝ) (hEs : 0 < Es) (hnu : 0 < nu) (hne : (1 + nu) * (1 - 2 * nu) ≠ 0)
    (hne1 : lamS + 2 * muS ≠ 0) (hne2 : 1 - nu ≠ 0)
    (elamS : lamS = Es * nu / ((1 + nu) * (1 - 2 * nu))) (emuS : muS = Es / (2 * (1 + nu))) :
    (3 * lamS + 2 * muS) / (lamS + 2 * muS) = (1 + nu) / (1 - nu) := by
  subst emuS elamS
  grind

/-- For a point in the first quadrant, the product of the squared distances to the corners (-a, b) and (a, -b) exceeds the product of the squared distances to the corners (a, b) and (-a, -b) by 16 a b x y. -/
theorem corner_distance_products_difference (x y a b : ℝ) (hx : 0 < x) (hy : 0 < y) (ha : 0 < a) (hb : 0 < b) :
    ((x + a) ^ 2 + (y - b) ^ 2) * ((x - a) ^ 2 + (y + b) ^ 2) - ((x - a) ^ 2 + (y - b) ^ 2) * ((x + a) ^ 2 + (y + b) ^ 2) = 16 * a * b * x * y := by
  ring

end ShearStressAroundABuriedRectangular
